import Mathlib

/-!
# Vapour pressure at the decomposition of a metal halide

A metal M and its condensed halide MXₙ, both pure, can each be in equilibrium with X₂ gas and the vapour molecule M_qX_qn. The gases are ideal and the total pressure is fixed. nn is n, q the number of metal atoms in the vapour molecule, w the logarithm of the X₂ pressure over the standard pressure, th the temperature, th0 a reference temperature and rg the gas constant.

Forming one mole of MXₙ from metal and X₂ has the enthalpy −ha and the entropy −sa. These are constants or, where ca appears, the standard values at th0, with ca the constant heat-capacity change. Vaporising the halide to one mole of M_qX_qn has the constant enthalpy hb and entropy sb. Only in gibbs_helmholtz_constant_heat_capacity are ha, sa and ca the enthalpy and entropy at th0 and the heat-capacity change of a general reaction.
-/

open Real

namespace VapourPressureAtTheDecompositionOf

/-- The logarithm of the vapour pressure of M_qX_qn at the decomposition temperature has the derivative nn·hb/(2·ha) with respect to the logarithm w of the X₂ pressure. -/
theorem deriv_log_vapour_pressure_at_decomposition (ha sa hb sb rg nn w : ℝ) (hha : 0 < ha) (hsa : 0 < sa) (hhb : 0 < hb) (hsb : 0 < sb)
    (hrg : 0 < rg) (hnn : 0 < nn) :
    deriv (fun w ↦ sb / rg - hb * (sa - nn * rg * w / 2) / (rg * ha)) w = nn * hb / (2 * ha) := by
  have hder : HasDerivAt (fun w ↦ sb / rg - hb * (sa - nn * rg * w / 2) / (rg * ha)) _ w :=
    ((((((hasDerivAt_id' _).const_mul (nn * rg)).div_const 2).const_sub sa).const_mul hb).div_const (rg * ha)).const_sub (sb / rg)
  rw [hder.deriv]
  field_simp

/-- For a reaction with a constant heat-capacity change, the temperature derivative of −ΔG°/(RT) is ΔH°/(RT²), with ΔH° taken at the same temperature. -/
theorem gibbs_helmholtz_constant_heat_capacity (ha sa ca th th0 rg : ℝ) (hha : 0 < ha) (hsa : 0 < sa) (hca : 0 < ca) (hth : 0 < th)
    (hth0 : 0 < th0) (hrg : 0 < rg) :
    deriv (fun th ↦ (-(ha + ca * (th - th0) - th * (sa + ca * log (th / th0)))) / (rg * th)) th = (ha + ca * (th - th0)) / (rg * th ^ 2) := by
  have hder : HasDerivAt (fun th ↦ (-(ha + ca * (th - th0) - th * (sa + ca * log (th / th0)))) / (rg * th)) _ th :=
    (((((hasDerivAt_id' _).sub_const th0).const_mul ca).const_add ha).fun_sub ((hasDerivAt_id' _).fun_mul (((((hasDerivAt_id' _).div_const th0).log (by positivity)).const_mul ca).const_add sa))).fun_neg.fun_div ((hasDerivAt_id' _).const_mul rg) (by positivity)
  rw [hder.deriv]
  field_simp
  ring

/-- At fixed X₂ pressure, the logarithm of the ratio of the vapour pressure over the metal to that over the halide has a temperature derivative of q times the formation enthalpy of MXₙ at that temperature, divided by RT². -/
theorem deriv_log_ratio_metal_to_halide_vapour_pressure (ha sa ca th th0 rg q nn w : ℝ) (hha : 0 < ha) (hsa : 0 < sa) (hca : 0 < ca)
    (hth : 0 < th) (hth0 : 0 < th0) (hrg : 0 < rg) (hq : 0 < q) (hnn : 0 < nn) :
    deriv (fun th ↦ (-q) * ((-ha) + ca * (th - th0) - th * ((-sa) + ca * log (th / th0)) - nn / 2 * rg * th * w) / (rg * th)) th = q * ((-ha) + ca * (th - th0)) / (rg * th ^ 2) := by
  have hder : HasDerivAt (fun th ↦ (-q) * ((-ha) + ca * (th - th0) - th * ((-sa) + ca * log (th / th0)) - nn / 2 * rg * th * w) / (rg * th)) _ th :=
    (((((((hasDerivAt_id' _).sub_const th0).const_mul ca).const_add (-ha)).fun_sub ((hasDerivAt_id' _).fun_mul (((((hasDerivAt_id' _).div_const th0).log (by positivity)).const_mul ca).const_add (-sa)))).fun_sub (((hasDerivAt_id' _).const_mul (nn / 2 * rg)).mul_const w)).const_mul (-q)).fun_div ((hasDerivAt_id' _).const_mul rg) (by positivity)
  rw [hder.deriv]
  field_simp
  ring

end VapourPressureAtTheDecompositionOf
